import Mathlib

/-!
# Thickness imprint of an adhesive void in a ground wafer: plate modulus and central deflection

A (001) wafer of a cubic crystal is ground flat to thickness t while a uniform pressure p pushes it into a circular void of radius a. After springback it is thicker there by the sag. The wafer is modelled as a linear elastic, shear-deformable (Mindlin) plate at small deflection, clamped at the rim, with the normal stress σzz omitted from Hooke's law.

c11, c12, c44 are the cubic elastic constants, c44 also being the transverse shear modulus. q11 and q12 are the in-plane stiffnesses for σzz = 0, Ms is the plate modulus, and D = Ms·t³/12 is the flexural rigidity. The model's deflection at in-plane position (x, y) from the centre, taken as given here, is

w = p(a² − x² − y²)²/(64D) + 3p(a² − x² − y²)/(10·c44·t).

For an isotropic material, Ey is Young's modulus, nu Poisson's ratio and Miso the plate modulus.
-/

open Real

namespace ThicknessImprintOfAnAdhesiveVoid

/-- With the in-plane stiffnesses q11 = c11 − c12²/c11 and q12 = c12 − c12²/c11, the combination (3·q11 + q12 + 2·c44)/4 equals the plate modulus Ms = (3·c11 + c12 + 2·c44)/4 − c12²/c11. -/
theorem plate_modulus_from_in_plane_stiffnesses (c11 c12 c44 Ms q11 q12 : ℝ) (hc11 : 0 < c11) (hc12 : 0 < c12) (hc44 : 0 < c44)
    (eMs : Ms = (3 * c11 + c12 + 2 * c44) / 4 - c12 ^ 2 / c11)
    (eq11 : q11 = c11 - c12 ^ 2 / c11) (eq12 : q12 = c12 - c12 ^ 2 / c11) :
    (3 * q11 + q12 + 2 * c44) / 4 = Ms := by
  subst eq12 eq11 eMs
  ring

/-- At the centre of the void, x = y = 0, the deflection profile w equals the bending part 3p·a⁴/(16·Ms·t³) plus the shear part 3p·a²/(10·c44·t). -/
theorem central_deflection_eq_bending_plus_shear (a t p c11 c12 c44 Ms : ℝ) (ha : 0 < a) (ht : 0 < t) (hp : 0 < p) (hc11 : 0 < c11)
    (hc12 : 0 < c12) (hc44 : 0 < c44)
    (hne : 64 * (((3 * c11 + c12 + 2 * c44) / 4 - c12 ^ 2 / c11) * t ^ 3 / 12) ≠ 0)
    (hne1 : 16 * Ms * t ^ 3 ≠ 0) (eMs : Ms = (3 * c11 + c12 + 2 * c44) / 4 - c12 ^ 2 / c11) :
    p * (a ^ 2 - 0 ^ 2 - 0 ^ 2) ^ 2 / (64 * (((3 * c11 + c12 + 2 * c44) / 4 - c12 ^ 2 / c11) * t ^ 3 / 12)) + 3 * p * (a ^ 2 - 0 ^ 2 - 0 ^ 2) / (10 * c44 * t) = 3 * p * a ^ 4 / (16 * Ms * t ^ 3) + 3 * p * a ^ 2 / (10 * c44 * t) := by
  subst eMs
  field_simp
  ring

/-- When the elastic constants of an isotropic material, expressed through Young's modulus Ey and Poisson's ratio nu, are inserted for c11, c12 and c44, the plate modulus reduces to Miso = Ey/(1 − nu²). -/
theorem isotropic_plate_modulus (Ey nu Miso : ℝ) (hEy : 0 < Ey) (hnu : 0 < nu) (hne : (1 + nu) * (1 - 2 * nu) ≠ 0)
    (hne1 : Ey * (1 - nu) / ((1 + nu) * (1 - 2 * nu)) ≠ 0) (hne2 : 1 - nu ^ 2 ≠ 0)
    (eMiso : Miso = (3 * (Ey * (1 - nu) / ((1 + nu) * (1 - 2 * nu))) + Ey * nu / ((1 + nu) * (1 - 2 * nu)) + 2 * (Ey / (2 * (1 + nu)))) / 4 - (Ey * nu / ((1 + nu) * (1 - 2 * nu))) ^ 2 / (Ey * (1 - nu) / ((1 + nu) * (1 - 2 * nu)))) :
    Miso = Ey / (1 - nu ^ 2) := by
  subst eMiso
  grind

end ThicknessImprintOfAnAdhesiveVoid
